import Mathlib

/-!
# Current and noise sensitivities of a two-state single-electron transistor

A normal-conducting single-electron transistor at temperature T and bias V conducts by sequential tunnelling between two charge states; each forward jump releases eV/2. RS and RD are the source and drain junction resistances, u = eV/(4k_BT), and g = V/(4e). The golden-rule rates are xa (source to island), xb (island to drain) and their reverses ya, yb; xK is their sum. The stationary net electron flow is xj, the current e·xj. Rs is the total resistance RS+RD. Both qq and y denote the asymmetry (RS−RD)²/Rs², so the larger junction resistance is Rs(1+√y)/2. The Fano factor (long-time variance-to-mean ratio of the net transferred electron number) is F = (coth u + qq·tanh u)/2, and als is ∂F/∂ln T at fixed V and qq. The formulas for the rates, xj, F and als are taken as given.
-/

open Real

namespace CurrentAndNoiseSensitivitiesOfA

/-- With the rates xa, ya = g(coth u ± 1)/RS and xb, yb = g(coth u ± 1)/RD, the net electron flow (xa·xb − ya·yb)/xK equals 2g/(RS + RD), independent of u. -/
theorem net_electron_flow_eq_two_g_div_total_resistance (u RS RD g xa xb ya yb xK xj : ℝ) (hu : 0 < u) (hRS : 0 < RS) (hRD : 0 < RD) (hg : 0 < g)
    (hne : xK ≠ 0) (exa : xa = g * (1 / tanh u + 1) / RS)
    (exb : xb = g * (1 / tanh u + 1) / RD) (eya : ya = g * (1 / tanh u - 1) / RS)
    (eyb : yb = g * (1 / tanh u - 1) / RD) (exK : xK = xa + ya + xb + yb)
    (exj : xj = (xa * xb - ya * yb) / xK) :
    xj = 2 * g / (RS + RD) := by
  subst exj exK eyb eya exb exa
  grind

/-- At fixed u, the derivative of the Fano factor (coth u + qq·tanh u)/2 with respect to the asymmetry qq is (tanh u)/2. -/
theorem deriv_fano_factor_wrt_asymmetry (u qq : ℝ) (hu : 0 < u) (hqq : 0 < qq) :
    deriv (fun qq ↦ (1 / tanh u + qq * tanh u) / 2) qq = tanh u / 2 := by
  have hder : HasDerivAt (fun qq ↦ (1 / tanh u + qq * tanh u) / 2) _ qq :=
    (((hasDerivAt_id' _).mul_const (tanh u)).const_add (1 / tanh u)).div_const 2
  rw [hder.deriv]
  ring

/-- The Fano factor's sensitivity to ln T, als = u(1 − qq·tanh²u)/(2 sinh²u), divided by its sensitivity to the asymmetry, (tanh u)/2, is the product of u/sinh u, coth u/sinh u and 1 − qq·tanh²u. -/
theorem fano_sensitivity_ratio_factorization (u qq als : ℝ) (hu : 0 < u) (hqq : 0 < qq)
    (eals : als = u * (1 - qq * (tanh u) ^ 2) / (2 * (sinh u) ^ 2)) :
    als / (tanh u / 2) = u / sinh u * (1 / (tanh u * sinh u)) * (1 - qq * (tanh u) ^ 2) := by
  subst eals
  ring

/-- At fixed total resistance Rs and for asymmetry y > 0, the squared derivative of the larger junction resistance Rs(1 + √y)/2 with respect to y is Rs²/(16y). -/
theorem sq_deriv_larger_resistance_wrt_asymmetry (y Rs : ℝ) (hy : 0 < y) (hRs : 0 < Rs) :
    (deriv (fun y ↦ Rs * (1 + √y) / 2) y) ^ 2 = Rs ^ 2 / (16 * y) := by
  have hder : HasDerivAt (fun y ↦ Rs * (1 + √y) / 2) _ y :=
    ((((hasDerivAt_id' _).sqrt (by positivity)).const_add 1).const_mul Rs).div_const 2
  rw [hder.deriv]
  field_simp
  rw [Real.sq_sqrt (by positivity)]
  ring

end CurrentAndNoiseSensitivitiesOfA
